import Mathlib

/-!
# Strained α-Sn film on a yielding InSb plate

A coherent α-Sn film on an InSb plate competes with stress-free β-Sn. Film and plate are (001)-oriented and linearly elastic; the plate is free of outside forces and bends little, and surface energies ignore strain.

ca and cb are the elastic constants C₁₁ and C₁₂ of a layer, ee its equal in-plane strains. With midplane strain u and curvature v of the plate, the elastic energy per area is a constant plus 2·f1·u + 2·f2·v + m11·u² + 2·m12·u·v + m22·v²; um and vm are the stationary values of u and v.

q is the film's biaxial modulus divided by the plate's, t the inverse plate thickness. Per volume of α-Sn, ws is its strain energy on a rigid plate and Ds the bulk plus strain energy, α-Sn minus β-Sn. Gs is the surface and interface energy per area, β-Sn minus α-Sn.
-/

open Real

namespace StrainedSnFilmOnAYielding

/-- With the normal strain −2(C₁₂/C₁₁)e, the elastic energy per volume of a cubic (001) layer under equal in-plane strains e is (C₁₁ + C₁₂ − 2C₁₂²/C₁₁)e². -/
theorem strain_energy_eq_biaxial_modulus_mul_sq (ca cb ee : ℝ) (hca : 0 < ca) (hcb : 0 < cb) (hee : 0 < ee) :
    ca * (2 * ee ^ 2 + ((-2) * cb * ee / ca) ^ 2) / 2 + cb * (ee ^ 2 + 2 * ee * ((-2) * cb * ee / ca)) = (ca + cb - 2 * cb ^ 2 / ca) * ee ^ 2 := by
  field_simp
  ring

/-- The midplane strain um and the curvature vm satisfy the condition that the elastic energy is stationary with respect to the midplane strain. -/
theorem stationary_in_midplane_strain (m11 m22 m12 f1 f2 um vm : ℝ) (hm11 : 0 < m11) (hm22 : 0 < m22) (hm12 : 0 < m12)
    (hf1 : 0 < f1) (hf2 : 0 < f2) (hne : m11 * m22 - m12 ^ 2 ≠ 0)
    (eum : um = (f2 * m12 - f1 * m22) / (m11 * m22 - m12 ^ 2))
    (evm : vm = (f1 * m12 - f2 * m11) / (m11 * m22 - m12 ^ 2)) :
    m11 * um + m12 * vm + f1 = 0 := by
  subst evm eum
  field_simp
  ring

/-- The same um and vm satisfy the condition that the elastic energy is stationary with respect to the curvature. -/
theorem stationary_in_curvature (m11 m22 m12 f1 f2 um vm : ℝ) (hm11 : 0 < m11) (hm22 : 0 < m22) (hm12 : 0 < m12)
    (hf1 : 0 < f1) (hf2 : 0 < f2) (hne : m11 * m22 - m12 ^ 2 ≠ 0)
    (eum : um = (f2 * m12 - f1 * m22) / (m11 * m22 - m12 ^ 2))
    (evm : vm = (f1 * m12 - f2 * m11) / (m11 * m22 - m12 ^ 2)) :
    m12 * um + m22 * vm + f2 = 0 := by
  subst evm eum
  grind

/-- When the plate goes from flat and unstretched to um and vm, the elastic energy per area changes by f1·um + f2·vm, which is half of its linear part. -/
theorem relaxation_energy_eq_half_linear_part (m11 m22 m12 f1 f2 um vm : ℝ) (hm11 : 0 < m11) (hm22 : 0 < m22) (hm12 : 0 < m12)
    (hf1 : 0 < f1) (hf2 : 0 < f2) (hne : m11 * m22 - m12 ^ 2 ≠ 0)
    (eum : um = (f2 * m12 - f1 * m22) / (m11 * m22 - m12 ^ 2))
    (evm : vm = (f1 * m12 - f2 * m11) / (m11 * m22 - m12 ^ 2)) :
    2 * f1 * um + 2 * f2 * vm + m11 * um ^ 2 + 2 * m12 * um * vm + m22 * vm ^ 2 = f1 * um + f2 * vm := by
  subst evm eum
  grind

/-- For the film thickness h = h₀(1 + 4q(ws/Ds)h₀t) with h₀ = Gs/Ds, the energy terms Ds·h and 4q·ws·t·h² have the same derivative with respect to the inverse plate thickness t at t = 0. -/
theorem corrected_thickness_balances_first_order (q Ds ws Gs : ℝ) (hq : 0 < q) (hDs : 0 < Ds) (hws : 0 < ws) (hGs : 0 < Gs) :
    deriv (fun t ↦ Ds * (Gs / Ds * (1 + 4 * q * (ws / Ds) * (Gs / Ds) * t))) 0 = deriv (fun t ↦ 4 * q * ws * t * (Gs / Ds * (1 + 4 * q * (ws / Ds) * (Gs / Ds) * t)) ^ 2) 0 := by
  have hder1 : HasDerivAt (fun t ↦ Ds * (Gs / Ds * (1 + 4 * q * (ws / Ds) * (Gs / Ds) * t))) _ 0 :=
    ((((hasDerivAt_id' _).const_mul (4 * q * (ws / Ds) * (Gs / Ds))).const_add 1).const_mul (Gs / Ds)).const_mul Ds
  have hder2 : HasDerivAt (fun t ↦ 4 * q * ws * t * (Gs / Ds * (1 + 4 * q * (ws / Ds) * (Gs / Ds) * t)) ^ 2) _ 0 :=
    ((hasDerivAt_id' _).const_mul (4 * q * ws)).fun_mul (((((hasDerivAt_id' _).const_mul (4 * q * (ws / Ds) * (Gs / Ds))).const_add 1).const_mul (Gs / Ds)).fun_pow 2)
  rw [hder1.deriv, hder2.deriv]
  field_simp
  ring

end StrainedSnFilmOnAYielding
